import Mathlib

/-!
# Energy release and peeling of a cantilever touching at its tip

A cantilever of length L, width b, thickness tau and Young's modulus Y is clamped at height d above a flat substrate and touches it on a short strip at its tip. The free span, from the clamp to the contact line, has length s. Bending is linear elastic with small slopes and no shear deformation. The span carries no distributed load, and the strip transmits no bending moment and slides without friction. The deflection toward the substrate at distance x from the clamp is then d(3sx² − x³)/(2s³), and the bending energy is Y·b·tau³·d²/(8s³). Wk is the work of adhesion, the energy per unit contact area needed to separate the two faces. The total energy is the bending energy minus Wk·b·(L − s), measured from the straight, fully detached beam.
-/

open Real

namespace EnergyReleaseAndPeelingOfA

/-- At the contact line, x = s, the deflection formula of the free span gives the gap height d. -/
theorem deflection_at_contact_line_eq_gap (s d : ℝ) (hs : 0 < s) (hd : 0 < d) :
    d * (3 * s * s ^ 2 - s ^ 3) / (2 * s ^ 3) = d := by
  field_simp
  ring

/-- The negative derivative of the bending energy with respect to the span length s, divided by the width b, is 3·Y·tau³·d²/(8s⁴). This is the elastic energy released per unit of peeled area. -/
theorem elastic_energy_release_per_peeled_area (s Y b tau d : ℝ) (hs : 0 < s) (hY : 0 < Y) (hb : 0 < b) (htau : 0 < tau) (hd : 0 < d) :
    (-deriv (fun s ↦ Y * b * tau ^ 3 * d ^ 2 / (8 * s ^ 3)) s) / b = 3 * Y * tau ^ 3 * d ^ 2 / (8 * s ^ 4) := by
  have hder : HasDerivAt (fun s ↦ Y * b * tau ^ 3 * d ^ 2 / (8 * s ^ 3)) _ s :=
    (hasDerivAt_const _ (Y * b * tau ^ 3 * d ^ 2)).fun_div (((hasDerivAt_id' _).fun_pow 3).const_mul 8) (by positivity)
  rw [hder.deriv]
  field_simp
  ring

/-- The derivative of the total energy with respect to the span length s is the width b times the difference between the work of adhesion Wk and the elastic energy release per unit area, 3·Y·tau³·d²/(8s⁴). -/
theorem deriv_total_energy_eq_width_mul_adhesion_sub_release (s Y b tau d Wk L : ℝ) (hs : 0 < s) (hY : 0 < Y) (hb : 0 < b) (htau : 0 < tau)
    (hd : 0 < d) (hWk : 0 < Wk) (hL : 0 < L) :
    deriv (fun s ↦ Y * b * tau ^ 3 * d ^ 2 / (8 * s ^ 3) - Wk * b * (L - s)) s = b * (Wk - 3 * Y * tau ^ 3 * d ^ 2 / (8 * s ^ 4)) := by
  have hder : HasDerivAt (fun s ↦ Y * b * tau ^ 3 * d ^ 2 / (8 * s ^ 3) - Wk * b * (L - s)) _ s :=
    ((hasDerivAt_const _ (Y * b * tau ^ 3 * d ^ 2)).fun_div (((hasDerivAt_id' _).fun_pow 3).const_mul 8) (by positivity)).fun_sub (((hasDerivAt_id' _).const_sub L).const_mul (Wk * b))
  rw [hder.deriv]
  field_simp
  ring

end EnergyReleaseAndPeelingOfA
